import Mathlib

/-!
# Lorenz model of a convection loop: steady circulation, stability and divergence

A water loop heated from below is described by the dimensionless Lorenz model

dx/dt = sg·(y − x), dy/dt = r·x − y − x·z, dz/dt = x·y − z.

Here x is the circulation speed, y the horizontal temperature difference and z the reduction of the vertical temperature difference. The parameter sg > 0 is the ratio of frictional to thermal relaxation rate, and r > 0 is the Rayleigh number divided by its value at the onset of convection.

For r > 1, q = √(r − 1) is the speed of steady circulation, so r = 1 + q² and the steady state is (x, y, z) = (q, q, q²). The characteristic polynomial of the Jacobian there is taken as given: μ³ + a₂μ² + a₁μ + a₀, with a₂ = sg+2, a₁ = sg+r and a₀ = 2·sg·(r−1).
-/

open Real

namespace LorenzModelOfAConvectionLoop

/-- At (x, y, z) = (q, q, q²) with r = 1 + q², the rate of change r·x − y − x·z of the horizontal temperature difference is zero. -/
theorem y_rate_vanishes_at_steady_circulation (q : ℝ) (hq : 0 < q) :
    (1 + q ^ 2) * q - q - q * q ^ 2 = 0 := by
  ring

/-- At (x, y, z) = (q, q, q²), the rate of change x·y − z of the reduction of the vertical temperature difference is zero. -/
theorem z_rate_vanishes_at_steady_circulation (q : ℝ) (hq : 0 < q) :
    q * q - q ^ 2 = 0 := by
  ring

/-- The Routh–Hurwitz expression a₂·a₁ − a₀, formed from the coefficients of the characteristic polynomial at steady circulation, equals sg·(sg + 4) − (sg − 2)·r. -/
theorem routh_hurwitz_expression_at_steady_circulation (sg r : ℝ) (hsg : 0 < sg) (hr : 0 < r) :
    (sg + 2) * (sg + r) - 2 * sg * (r - 1) = sg * (sg + 4) - (sg - 2) * r := by
  ring

/-- The divergence of the Lorenz vector field equals −(sg + 2) at every point (x, y, z), whatever the value of r > 0. -/
theorem lorenz_field_has_constant_divergence (x y z sg r : ℝ) (hsg : 0 < sg) (hr : 0 < r) :
    deriv (fun x ↦ sg * (y - x)) x + deriv (fun y ↦ r * x - y - x * z) y + deriv (fun z ↦ x * y - z) z = -(sg + 2) := by
  have hder1 : HasDerivAt (fun x ↦ sg * (y - x)) _ x :=
    ((hasDerivAt_id' _).const_sub y).const_mul sg
  have hder2 : HasDerivAt (fun y ↦ r * x - y - x * z) _ y :=
    ((hasDerivAt_id' _).const_sub (r * x)).sub_const (x * z)
  have hder3 : HasDerivAt (fun z ↦ x * y - z) _ z :=
    (hasDerivAt_id' _).const_sub (x * y)
  rw [hder1.deriv, hder2.deriv, hder3.deriv]
  ring

/-- At fixed x, y and z, the derivative of the rate r·x − y − x·z with respect to the relative Rayleigh number r equals the circulation speed x. -/
theorem y_rate_derivative_in_r_equals_speed (x y z r : ℝ) (hr : 0 < r) :
    deriv (fun r ↦ r * x - y - x * z) r = x := by
  have hder : HasDerivAt (fun r ↦ r * x - y - x * z) _ r :=
    (((hasDerivAt_id' _).mul_const x).sub_const y).sub_const (x * z)
  rw [hder.deriv]
  ring

end LorenzModelOfAConvectionLoop
